import Mathlib

/-!
# Phonon linewidth and the transverse Eliashberg function in a Debye model

Weakly damped phonons in a normal metal scatter electrons in equilibrium. In the golden-rule rate, n is the phonon number, and fa and fb are the Fermi occupations of the electron states k and k+q.

By Allen's relation, the Eliashberg function α²F(E) is the number of modes per atom and unit energy times γ/(2πN(0)E), where γ is the electron–phonon half-width at half maximum of a mode of energy E. Ns is N(0), the Fermi-level density of states per atom and spin.

Two isotropic transverse branches with the same linear dispersion fill a Debye sphere. En is the phonon energy and Em the Debye cutoff energy, so for En below Em there are 2(En/Em)³ modes per atom below En. Widths are proportional to wavenumber, so every mode has γ/E = gs/Ea, where gs is the half-width and Ea the energy of a reference mode.
-/

open Real

namespace PhononLinewidthAndTheTransverseEliashberg

/-- The occupation factor for phonon emission minus that for absorption, (n+1)·fb·(1−fa) − n·fa·(1−fb), equals the spontaneous emission term fb·(1−fa) minus n times the occupation difference fa − fb. -/
theorem emission_minus_absorption_eq_spontaneous_minus_damping (n fa fb : ℝ) (hn : 0 < n) (hfa : 0 < fa) (hfb : 0 < fb) :
    (n + 1) * fb * (1 - fa) - n * fa * (1 - fb) = fb * (1 - fa) - n * (fa - fb) := by
  ring

/-- Allen's factor (gs/Ea)/(2π·Ns) times the mode density of the two transverse branches, the derivative of 2(En/Em)³ with respect to En, equals 3·gs·En²/(π·Ns·Ea·Em³). -/
theorem transverse_debye_eliashberg_quadratic_in_energy (En Em Ea gs Ns : ℝ) (hEn : 0 < En) (hEm : 0 < Em) (hEa : 0 < Ea) (hgs : 0 < gs)
    (hNs : 0 < Ns) :
    gs / Ea / (2 * π * Ns) * deriv (fun En ↦ 2 * (En / Em) ^ 3) En = 3 * gs * En ^ 2 / (π * Ns * Ea * Em ^ 3) := by
  have hder : HasDerivAt (fun En ↦ 2 * (En / Em) ^ 3) _ En :=
    (((hasDerivAt_id' _).div_const Em).fun_pow 3).const_mul 2
  rw [hder.deriv]
  ring

end PhononLinewidthAndTheTransverseEliashberg
